import Mathlib

/-!
# Cost of variational Monte Carlo as a function of electron number

Variational Monte Carlo estimates the energy of a periodic cell with Ns electrons (treated as a real variable) at constant density. The model assumes a local-energy variance Vs·Ns, an integrated autocorrelation time of Ts sweeps, and a long stationary run, so that M sweeps give a squared total-energy error Ts·Vs·Ns/M. A sweep takes time As·Ns² + Bs·Ns³: As covers attempted moves and the local energy, Bs the updates of the inverse Slater matrices. Vs, Ts, As and Bs are positive and independent of Ns.

Cost is the number of sweeps times the time per sweep. TtotS is the cost at fixed error Es (one standard deviation) of the total energy, and TelS the cost at fixed error Ds per electron. For a chain with autocorrelation rᵗ at lag t, taur = (1 + r)/(1 − r) is the integrated autocorrelation time.
-/

open Real

namespace CostOfVariationalMonteCarloAs

/-- For r > 0 and r ≠ 1, taur = (1 + r)/(1 − r) satisfies taur² − 1 = 4r/(1 − r)². -/
theorem autocorrelation_time_sq_sub_one (r taur : ℝ) (hr : 0 < r) (hne : 1 - r ≠ 0) (hne1 : (1 - r) ^ 2 ≠ 0)
    (etaur : taur = (1 + r) / (1 - r)) :
    taur ^ 2 - 1 = 4 * r / (1 - r) ^ 2 := by
  subst etaur
  field_simp
  ring

/-- The cost TtotS = (Ts·Vs/Es²)(As·Ns³ + Bs·Ns⁴) pays for M = TtotS/(As·Ns² + Bs·Ns³) sweeps. With this M, the squared total-energy error Ts·Vs·Ns/M equals Es². -/
theorem total_energy_cost_gives_target_error (As Bs Ns Vs Ts Es TtotS : ℝ) (hAs : 0 < As) (hBs : 0 < Bs) (hNs : 0 < Ns) (hVs : 0 < Vs)
    (hTs : 0 < Ts) (hEs : 0 < Es)
    (eTtotS : TtotS = Ts * Vs / Es ^ 2 * (As * Ns ^ 3 + Bs * Ns ^ 4)) :
    Ts * Vs * Ns / (TtotS / (As * Ns ^ 2 + Bs * Ns ^ 3)) = Es ^ 2 := by
  subst eTtotS
  field_simp

/-- Setting the total-energy error to Ns·Ds in the cost at fixed total-energy error gives TelS = (Ts·Vs/Ds²)(As·Ns + Bs·Ns²). -/
theorem cost_at_fixed_error_per_electron (As Bs Ns Vs Ts Ds TelS : ℝ) (hAs : 0 < As) (hBs : 0 < Bs) (hNs : 0 < Ns) (hVs : 0 < Vs)
    (hTs : 0 < Ts) (hDs : 0 < Ds) (eTelS : TelS = Ts * Vs / Ds ^ 2 * (As * Ns + Bs * Ns ^ 2)) :
    Ts * Vs / (Ns * Ds) ^ 2 * (As * Ns ^ 3 + Bs * Ns ^ 4) = TelS := by
  subst eTelS
  field_simp

/-- At fixed error per electron, the local exponent of the cost, (Ns/TelS)·dTelS/dNs, equals 1 + Ns/(Ns + As/Bs). -/
theorem local_cost_exponent_at_fixed_error_per_electron (As Bs Ns Vs Ts Ds TelS : ℝ) (hAs : 0 < As) (hBs : 0 < Bs) (hNs : 0 < Ns) (hVs : 0 < Vs)
    (hTs : 0 < Ts) (hDs : 0 < Ds) (eTelS : TelS = Ts * Vs / Ds ^ 2 * (As * Ns + Bs * Ns ^ 2)) :
    Ns * deriv (fun Ns ↦ Ts * Vs / Ds ^ 2 * (As * Ns + Bs * Ns ^ 2)) Ns / TelS = 1 + Ns / (Ns + As / Bs) := by
  subst eTelS
  have hder : HasDerivAt (fun Ns ↦ Ts * Vs / Ds ^ 2 * (As * Ns + Bs * Ns ^ 2)) _ Ns :=
    (((hasDerivAt_id' _).const_mul As).fun_add (((hasDerivAt_id' _).fun_pow 2).const_mul Bs)).const_mul (Ts * Vs / Ds ^ 2)
  rw [hder.deriv]
  field_simp
  ring

/-- At fixed total-energy error, the local exponent of the cost, (Ns/TtotS)·dTtotS/dNs, equals 3 + Ns/(Ns + As/Bs). -/
theorem local_cost_exponent_at_fixed_total_energy_error (As Bs Ns Vs Ts Es TtotS : ℝ) (hAs : 0 < As) (hBs : 0 < Bs) (hNs : 0 < Ns) (hVs : 0 < Vs)
    (hTs : 0 < Ts) (hEs : 0 < Es)
    (eTtotS : TtotS = Ts * Vs / Es ^ 2 * (As * Ns ^ 3 + Bs * Ns ^ 4)) :
    Ns * deriv (fun Ns ↦ Ts * Vs / Es ^ 2 * (As * Ns ^ 3 + Bs * Ns ^ 4)) Ns / TtotS = 3 + Ns / (Ns + As / Bs) := by
  subst eTtotS
  have hder : HasDerivAt (fun Ns ↦ Ts * Vs / Es ^ 2 * (As * Ns ^ 3 + Bs * Ns ^ 4)) _ Ns :=
    ((((hasDerivAt_id' _).fun_pow 3).const_mul As).fun_add (((hasDerivAt_id' _).fun_pow 4).const_mul Bs)).const_mul (Ts * Vs / Es ^ 2)
  rw [hder.deriv]
  field_simp
  ring

end CostOfVariationalMonteCarloAs
